import Mathlib

/-!
# Spacer shoulder and film thickness from two profile points

A conformal film of thickness T covers a vertical mandrel of height Y on a flat floor. A vertical beam etches the film and lowers each column at the rate r; mandrel and floor stay unetched. The overetch q is the extra etch time divided by the time T/r that clears a flat film. The spacer top is then a circular arc, centred on the mandrel wall at the height of the outer shoulder.

Two points on this arc are measured: at the distances a and b from the mandrel wall, the heights above the floor are p and k. From them follow the height usy of the first point above the shoulder, the height vsy = usy − p + k of the second point above the shoulder, the shoulder height p − usy, and the arc radius tsy = √(a² + usy²), which equals the film thickness.
-/

open Real

namespace SpacerShoulderAndFilmThicknessFrom

/-- At the distance T from the mandrel wall, the film surface lowered at the rate r for the time T(1 + q)/r ends at the height Y − T(1 + q). -/
theorem shoulder_height_after_etch (T q Y r : ℝ) (hT : 0 < T) (hq : 0 < q) (hY : 0 < Y) (hr : 0 < r) :
    Y + √(T ^ 2 - T ^ 2) - r * (T * (1 + q) / r) = Y - T * (1 + q) := by
  grind

/-- The derivative of the inferred shoulder height with respect to the first measured height p, with the other readings fixed, is usy/(p − k). -/
theorem deriv_shoulder_height_wrt_first_height (a b p k usy : ℝ) (ha : 0 < a) (hb : 0 < b) (hp : 0 < p) (hk : 0 < k) (hne : p - k ≠ 0)
    (eusy : usy = ((b ^ 2 - a ^ 2) / (p - k) + p - k) / 2) :
    deriv (fun p ↦ p - ((b ^ 2 - a ^ 2) / (p - k) + p - k) / 2) p = usy / (p - k) := by
  subst eusy
  have hder : HasDerivAt (fun p ↦ p - ((b ^ 2 - a ^ 2) / (p - k) + p - k) / 2) _ p :=
    (hasDerivAt_id' _).fun_sub (((((hasDerivAt_const _ (b ^ 2 - a ^ 2)).fun_div ((hasDerivAt_id' _).sub_const k) hne).fun_add (hasDerivAt_id' _)).sub_const k).div_const 2)
  rw [hder.deriv]
  field_simp
  ring

/-- The derivative of the inferred shoulder height with respect to the second measured height k, with the other readings fixed, is −vsy/(p − k). -/
theorem deriv_shoulder_height_wrt_second_height (a b p k usy vsy : ℝ) (ha : 0 < a) (hb : 0 < b) (hp : 0 < p) (hk : 0 < k)
    (hne : p - k ≠ 0) (eusy : usy = ((b ^ 2 - a ^ 2) / (p - k) + p - k) / 2)
    (evsy : vsy = usy - p + k) :
    deriv (fun k ↦ p - ((b ^ 2 - a ^ 2) / (p - k) + p - k) / 2) k = (-vsy) / (p - k) := by
  subst evsy eusy
  have hder : HasDerivAt (fun k ↦ p - ((b ^ 2 - a ^ 2) / (p - k) + p - k) / 2) _ k :=
    (((((hasDerivAt_const _ (b ^ 2 - a ^ 2)).fun_div ((hasDerivAt_id' _).const_sub p) hne).add_const p).fun_sub (hasDerivAt_id' _)).div_const 2).const_sub p
  rw [hder.deriv]
  field_simp
  ring

/-- The derivative of the inferred shoulder height with respect to the first point's distance a from the wall, with the other readings fixed, is a/(p − k). -/
theorem deriv_shoulder_height_wrt_first_distance (a b p k : ℝ) (ha : 0 < a) (hb : 0 < b) (hp : 0 < p) (hk : 0 < k) (hne : p - k ≠ 0) :
    deriv (fun a ↦ p - ((b ^ 2 - a ^ 2) / (p - k) + p - k) / 2) a = a / (p - k) := by
  have hder : HasDerivAt (fun a ↦ p - ((b ^ 2 - a ^ 2) / (p - k) + p - k) / 2) _ a :=
    (((((((hasDerivAt_id' _).fun_pow 2).const_sub (b ^ 2)).div_const (p - k)).add_const p).sub_const k).div_const 2).const_sub p
  rw [hder.deriv]
  ring

/-- The derivative of the inferred shoulder height with respect to the second point's distance b from the wall, with the other readings fixed, is −b/(p − k). -/
theorem deriv_shoulder_height_wrt_second_distance (a b p k : ℝ) (ha : 0 < a) (hb : 0 < b) (hp : 0 < p) (hk : 0 < k) (hne : p - k ≠ 0) :
    deriv (fun b ↦ p - ((b ^ 2 - a ^ 2) / (p - k) + p - k) / 2) b = (-b) / (p - k) := by
  have hder : HasDerivAt (fun b ↦ p - ((b ^ 2 - a ^ 2) / (p - k) + p - k) / 2) _ b :=
    (((((((hasDerivAt_id' _).fun_pow 2).sub_const (a ^ 2)).div_const (p - k)).add_const p).sub_const k).div_const 2).const_sub p
  rw [hder.deriv]
  ring

/-- The derivative of the inferred film thickness with respect to the first measured height p, with the other readings fixed, is −usy·vsy/((p − k)·tsy). -/
theorem deriv_film_thickness_wrt_first_height (a b p k usy tsy vsy : ℝ) (ha : 0 < a) (hb : 0 < b) (hp : 0 < p) (hk : 0 < k)
    (hne : p - k ≠ 0) (hne1 : (p - k) * tsy ≠ 0)
    (eusy : usy = ((b ^ 2 - a ^ 2) / (p - k) + p - k) / 2) (etsy : tsy = √(a ^ 2 + usy ^ 2))
    (evsy : vsy = usy - p + k) :
    deriv (fun p ↦ √(a ^ 2 + (((b ^ 2 - a ^ 2) / (p - k) + p - k) / 2) ^ 2)) p = (-usy) * vsy / ((p - k) * tsy) := by
  subst evsy etsy eusy
  have hder : HasDerivAt (fun p ↦ √(a ^ 2 + (((b ^ 2 - a ^ 2) / (p - k) + p - k) / 2) ^ 2)) _ p :=
    (((((((hasDerivAt_const _ (b ^ 2 - a ^ 2)).fun_div ((hasDerivAt_id' _).sub_const k) hne).fun_add (hasDerivAt_id' _)).sub_const k).div_const 2).fun_pow 2).const_add (a ^ 2)).sqrt (by positivity)
  rw [hder.deriv]
  grind

/-- The derivative of the inferred film thickness with respect to the second measured height k, with the other readings fixed, is usy·vsy/((p − k)·tsy). -/
theorem deriv_film_thickness_wrt_second_height (a b p k usy tsy vsy : ℝ) (ha : 0 < a) (hb : 0 < b) (hp : 0 < p) (hk : 0 < k)
    (hne : p - k ≠ 0) (hne1 : (p - k) * tsy ≠ 0)
    (eusy : usy = ((b ^ 2 - a ^ 2) / (p - k) + p - k) / 2) (etsy : tsy = √(a ^ 2 + usy ^ 2))
    (evsy : vsy = usy - p + k) :
    deriv (fun k ↦ √(a ^ 2 + (((b ^ 2 - a ^ 2) / (p - k) + p - k) / 2) ^ 2)) k = usy * vsy / ((p - k) * tsy) := by
  subst evsy etsy eusy
  have hder : HasDerivAt (fun k ↦ √(a ^ 2 + (((b ^ 2 - a ^ 2) / (p - k) + p - k) / 2) ^ 2)) _ k :=
    (((((((hasDerivAt_const _ (b ^ 2 - a ^ 2)).fun_div ((hasDerivAt_id' _).const_sub p) hne).add_const p).fun_sub (hasDerivAt_id' _)).div_const 2).fun_pow 2).const_add (a ^ 2)).sqrt (by positivity)
  rw [hder.deriv]
  grind

/-- The derivative of the inferred film thickness with respect to the second point's distance b from the wall, with the other readings fixed, is usy·b/((p − k)·tsy). -/
theorem deriv_film_thickness_wrt_second_distance (a b p k usy tsy : ℝ) (ha : 0 < a) (hb : 0 < b) (hp : 0 < p) (hk : 0 < k)
    (hne : p - k ≠ 0) (hne1 : (p - k) * tsy ≠ 0)
    (eusy : usy = ((b ^ 2 - a ^ 2) / (p - k) + p - k) / 2) (etsy : tsy = √(a ^ 2 + usy ^ 2)) :
    deriv (fun b ↦ √(a ^ 2 + (((b ^ 2 - a ^ 2) / (p - k) + p - k) / 2) ^ 2)) b = usy * b / ((p - k) * tsy) := by
  subst etsy eusy
  have hder : HasDerivAt (fun b ↦ √(a ^ 2 + (((b ^ 2 - a ^ 2) / (p - k) + p - k) / 2) ^ 2)) _ b :=
    (((((((((hasDerivAt_id' _).fun_pow 2).sub_const (a ^ 2)).div_const (p - k)).add_const p).sub_const k).div_const 2).fun_pow 2).const_add (a ^ 2)).sqrt (by positivity)
  rw [hder.deriv]
  grind

end SpacerShoulderAndFilmThicknessFrom
